import Mathlib

/-!
# Resistance of a boron tail in parallel with an accumulation layer

In a SiGe p-channel fin, holes flow from the channel end (x = 0) to the drain end (x = l) along two paths. Their conductances times length are the constant g for the accumulation layer and b·exp(x/s) for the boron tail, which grows by a factor e over the length s. The total current cur is small and independent of x. The hole quasi-Fermi potential φ is uniform over each cross-section (ideal local sharing), so the paths divide the current in proportion to their conductances, and −dφ/dx = cur/(g + b·exp(x/s)). The resistance is the integral of 1/(g + b·exp(x/s)) from 0 to l, and u stands for exp(x/s). In the heat comparison, b is instead the tail's local conductance times length, and ca and cb are the currents in layer and tail when these are insulated from each other. All variables are positive.
-/

open Real

namespace ResistanceOfABoronTailIn

/-- The expression 1/(u·(g + b·u)), which appears in the resistance integral after substituting u = exp(x/s), splits into the partial fractions (1/u − b/(g + b·u))/g. -/
theorem resistance_integrand_partial_fractions (u g b : ℝ) (hu : 0 < u) (hg : 0 < g) (hb : 0 < b) :
    1 / (u * (g + b * u)) = (1 / u - b / (g + b * u)) / g := by
  field_simp
  ring

/-- The resistance formula (l − s·ln((g + b·exp(l/s))/(g + b)))/g has the derivative 1/(g + b·exp(l/s)) with respect to the length l. This is the resistance per unit length of the two paths together at the drain end. -/
theorem resistance_formula_deriv_eq_inverse_total_conductance (l s g b : ℝ) (hl : 0 < l) (hs : 0 < s) (hg : 0 < g) (hb : 0 < b) :
    deriv (fun l ↦ (l - s * log ((g + b * exp (l / s)) / (g + b))) / g) l = 1 / (g + b * exp (l / s)) := by
  have hder : HasDerivAt (fun l ↦ (l - s * log ((g + b * exp (l / s)) / (g + b))) / g) _ l :=
    ((hasDerivAt_id' _).fun_sub (((((((hasDerivAt_id' _).div_const s).exp.const_mul b).const_add g).div_const (g + b)).log (by positivity)).const_mul s)).div_const g
  rw [hder.deriv]
  field_simp
  ring

/-- The x-derivative of the logarithm of the tail's share of the current, multiplied by s·cur/g, equals cur/(g + b·exp(x/s)), the model's expression for −dφ/dx. -/
theorem log_tail_share_deriv_gives_potential_gradient (x s g b cur : ℝ) (hx : 0 < x) (hs : 0 < s) (hg : 0 < g) (hb : 0 < b) (hcur : 0 < cur) :
    s * cur / g * deriv (fun x ↦ log (b * exp (x / s) / (g + b * exp (x / s)))) x = cur / (g + b * exp (x / s)) := by
  have hder : HasDerivAt (fun x ↦ log (b * exp (x / s) / (g + b * exp (x / s)))) _ x :=
    ((((hasDerivAt_id' _).div_const s).exp.const_mul b).fun_div ((((hasDerivAt_id' _).div_const s).exp.const_mul b).const_add g) (by positivity)).log (by positivity)
  rw [hder.deriv]
  field_simp
  ring

/-- The tail current cur·b·exp(x/s)/(g + b·exp(x/s)) has the x-derivative cur·g·b·exp(x/s)/(s·(g + b·exp(x/s))²). This is the current per unit length that crosses from the layer into the tail. -/
theorem crossing_current_per_unit_length (x s g b cur : ℝ) (hx : 0 < x) (hs : 0 < s) (hg : 0 < g) (hb : 0 < b) (hcur : 0 < cur) :
    deriv (fun x ↦ cur * b * exp (x / s) / (g + b * exp (x / s))) x = cur * g * b * exp (x / s) / (s * (g + b * exp (x / s)) ^ 2) := by
  have hder : HasDerivAt (fun x ↦ cur * b * exp (x / s) / (g + b * exp (x / s))) _ x :=
    (((hasDerivAt_id' _).div_const s).exp.const_mul (cur * b)).fun_div ((((hasDerivAt_id' _).div_const s).exp.const_mul b).const_add g) (by positivity)
  rw [hder.deriv]
  field_simp
  ring

/-- The heat per unit length in insulated paths carrying ca and cb, minus the heat per unit length when the same total current is shared locally, equals (ca·b − cb·g)²/(g·b·(g + b)). Here b is the tail's conductance times length in the slice considered. -/
theorem insulated_minus_shared_heat_eq_weighted_square (g b ca cb : ℝ) (hg : 0 < g) (hb : 0 < b) (hca : 0 < ca) (hcb : 0 < cb) :
    ca ^ 2 / g + cb ^ 2 / b - (ca + cb) ^ 2 / (g + b) = (ca * b - cb * g) ^ 2 / (g * b * (g + b)) := by
  field_simp
  ring

end ResistanceOfABoronTailIn
